import Mathlib

/-!
# Stress gradient and flaking thickness of a YF₃ skin

A YF₃ skin on yttria is under equibiaxial in-plane stress that varies linearly with depth. Here a is the thickness average of the stress, and b is half the difference between the stress at the free surface and the stress at the interface. The surface stress is therefore a + b and the interface stress a − b; both a and b are taken as positive. The skin is linear elastic with depth-independent constants. A long edge crack detaches it under plane strain, and the detached part carries no load. The energy release rate is then proportional to the skin thickness times a² + b²/3. For a fixed interface toughness, the critical thickness for flaking is inversely proportional to a² + b²/3.
-/

open Real

namespace StressGradientAndFlakingThicknessOf

/-- The square of the surface stress, the product of surface and interface stress, and the square of the interface stress add up to three times a² + b²/3. -/
theorem face_stresses_eq_average_and_gradient_form (a b : ℝ) (ha : 0 < a) (hb : 0 < b) :
    ((a + b) ^ 2 + (a + b) * (a - b) + (a - b) ^ 2) / 3 = a ^ 2 + b ^ 2 / 3 := by
  ring

/-- When the average stress a is doubled and b is kept, the stress factor a² + b²/3 grows by the ratio (12 + r²)/(3 + r²), where r = b/a is taken before the doubling. -/
theorem stress_factor_ratio_of_doubled_average (a b : ℝ) (ha : 0 < a) (hb : 0 < b) :
    (4 * a ^ 2 + b ^ 2 / 3) / (a ^ 2 + b ^ 2 / 3) = (12 + (b / a) ^ 2) / (3 + (b / a) ^ 2) := by
  field_simp
  ring

end StressGradientAndFlakingThicknessOf
